import Mathlib

/-!
# Hedin's equations in zero dimensions: the vertex function and the fully polarised Fermi gas

With space and time shrunk to a point, Hedin's equations count Feynman diagrams. G is the full propagator, Σ the self-energy, Γ the vertex, v minus the bare interaction and W minus the screened interaction. Each fermion loop carries the factor l, minus the number of spin states. The expansion variables y = G²v and z = G²W are related by y = z/(1 + l·z·Γ).

Gt is a quadratic trial vertex 1 + a·z + b·z² with coefficients a and b, and yt is the corresponding y.

A fully polarised gas has l = −1 and Σ = vG. Its vertex is Gy = 1/(1 − y), and its z is zy = y(1 − y). Truncating the vertex series 1 + z + 2z² + … at order N, giving Γ_N, and determining W from Dyson's equation yields Σ/(vG) = Γ_N(1 − zΓ_N).
-/

open Real

namespace HedinSEquationsInZeroDimensions

/-- For the trial vertex Γ = 1 + a·z + b·z² with positive a, b and z, the variable y = z/(1 + l·z·Γ) satisfies y/(dy/dz) = z(1 + l·z·Γ)/(1 − l·z²·dΓ/dz), provided the denominators are nonzero. -/
theorem y_over_dy_dz_for_quadratic_vertex (z a b l Gt yt : ℝ) (hz : 0 < z) (ha : 0 < a) (hb : 0 < b) (hne : 1 + l * z * Gt ≠ 0)
    (hne1 : deriv (fun z ↦ z / (1 + l * z * (1 + a * z + b * z ^ 2))) z ≠ 0)
    (hne2 : 1 + l * z * (1 + a * z + b * z ^ 2) ≠ 0)
    (hne3 : 1 - l * z ^ 2 * deriv (fun z ↦ 1 + a * z + b * z ^ 2) z ≠ 0)
    (eGt : Gt = 1 + a * z + b * z ^ 2) (eyt : yt = z / (1 + l * z * Gt)) :
    yt / deriv (fun z ↦ z / (1 + l * z * (1 + a * z + b * z ^ 2))) z = z * (1 + l * z * Gt) / (1 - l * z ^ 2 * deriv (fun z ↦ 1 + a * z + b * z ^ 2) z) := by
  subst eyt eGt
  have hder1 : HasDerivAt (fun z ↦ z / (1 + l * z * (1 + a * z + b * z ^ 2))) _ z :=
    (hasDerivAt_id' _).fun_div ((((hasDerivAt_id' _).const_mul l).fun_mul ((((hasDerivAt_id' _).const_mul a).const_add 1).fun_add (((hasDerivAt_id' _).fun_pow 2).const_mul b))).const_add 1) hne2
  have hder2 : HasDerivAt (fun z ↦ 1 + a * z + b * z ^ 2) _ z :=
    (((hasDerivAt_id' _).const_mul a).const_add 1).fun_add (((hasDerivAt_id' _).fun_pow 2).const_mul b)
  rw [hder1.deriv, hder2.deriv]
  field_simp
  ring

/-- For y ≠ 1, the vertex Γ = 1/(1 − y) of the fully polarised gas satisfies Γ = 1 + zΓ², where z = y(1 − y). -/
theorem polarised_vertex_satisfies_quadratic (y Gy zy : ℝ) (hne : 1 - y ≠ 0) (eGy : Gy = 1 / (1 - y)) (ezy : zy = y * (1 - y)) :
    1 + zy * Gy ^ 2 = Gy := by
  subst ezy eGy
  field_simp
  ring

/-- With the first-order vertex Γ₁ = 1 + z and z > 0, the expression Γ₁(1 − zΓ₁) for the ratio Σ/(vG) in the fully polarised gas equals 1 − 2z² − z³. -/
theorem self_energy_ratio_for_first_order_vertex (z : ℝ) (hz : 0 < z) :
    (1 + z) * (1 - z * (1 + z)) = 1 - 2 * z ^ 2 - z ^ 3 := by
  ring

end HedinSEquationsInZeroDimensions
